import Mathlib

/-!
# Etch anisotropy of silicon and its dependence on temperature

Silicon is etched in an SF₆ plasma with no film protecting the sidewalls. Fluorine atoms etch floor and walls at the same thermal rate b·exp(−en/T). Here T is the absolute surface temperature, b is the rate prefactor, and en = Eₐ/k is the activation energy divided by the Boltzmann constant, so en is a temperature. Vertically arriving ions add the ion-driven rate r on the floor and nothing on the walls. The quantities T, en, b and r are positive, and en, b and r do not depend on T. Rates are lengths removed per unit time.

The lateral etch rate is thus b·exp(−en/T), and the total vertical etch rate is r + b·exp(−en/T). The anisotropy is defined as a = 1 − (lateral rate)/(total vertical rate).
-/

open Real

namespace EtchAnisotropyOfSiliconAndIts

/-- The anisotropy, one minus the ratio of the lateral to the total vertical etch rate, equals the ion-driven rate r divided by the total vertical rate. -/
theorem anisotropy_eq_ion_driven_share_of_vertical_rate (T en b r : ℝ) (hT : 0 < T) (hen : 0 < en) (hb : 0 < b) (hr : 0 < r) :
    1 - b * exp ((-en) / T) / (r + b * exp ((-en) / T)) = r / (r + b * exp ((-en) / T)) := by
  field_simp
  ring

/-- The derivative of the anisotropy with respect to T is minus the product of the ion-driven share of the vertical rate, the thermal share of the vertical rate, and en/T². These shares are a and 1 − a, so da/dT = −a(1 − a)·en/T². -/
theorem temperature_derivative_of_anisotropy (T en b r : ℝ) (hT : 0 < T) (hen : 0 < en) (hb : 0 < b) (hr : 0 < r) :
    deriv (fun T ↦ 1 - b * exp ((-en) / T) / (r + b * exp ((-en) / T))) T = (-(r / (r + b * exp ((-en) / T)))) * (b * exp ((-en) / T) / (r + b * exp ((-en) / T))) * en / T ^ 2 := by
  have hder : HasDerivAt (fun T ↦ 1 - b * exp ((-en) / T) / (r + b * exp ((-en) / T))) _ T :=
    ((((hasDerivAt_const _ (-en)).fun_div (hasDerivAt_id' _) (by positivity)).exp.const_mul b).fun_div ((((hasDerivAt_const _ (-en)).fun_div (hasDerivAt_id' _) (by positivity)).exp.const_mul b).const_add r) (by positivity)).const_sub 1
  rw [hder.deriv]
  field_simp
  ring

end EtchAnisotropyOfSiliconAndIts
